import Mathlib

/-!
# Solute diffusion and dissipation around a dissolving dendrite arm

In a freezing dilute, ideal binary alloy, a thin cylindrical dendrite arm of radius r dissolves while thicker neighbours grow. Solute diffuses quasi-steadily through the liquid annulus between radius r and outer radius L, where the neighbours' surfaces, treated as flat, lie.

rho is the distance from the arm's axis, Dc the solute diffusivity in the liquid, Cf the liquid composition at a flat surface, and dC the amount by which the composition at the thin arm lies below Cf. X is the solute mole fraction in the liquid beside a flat surface, kk the partition coefficient (solid over liquid), and w = −dr/dt the dissolution speed. Vm is the molar volume, common to both components and phases, Rg the gas constant, Tm the solvent's melting point, used as the temperature, sig the interface energy per area, and H the solvent's molar heat of fusion.
-/

open Real

namespace SoluteDiffusionAndDissipationAroundA

/-- For the logarithmic composition profile around the thin arm, the inward solute current per unit length through a cylinder of radius rho is 2π·Dc·dC/ln(L/r). It is the same at every rho. -/
theorem solute_current_of_logarithmic_profile (r L rho Dc dC Cf : ℝ) (hr : 0 < r) (hL : 0 < L) (hrho : 0 < rho) (hDc : 0 < Dc)
    (hdC : 0 < dC) (hCf : 0 < Cf) (hne : log (L / r) ≠ 0) :
    2 * π * rho * Dc * deriv (fun rho ↦ Cf - dC * log (L / rho) / log (L / r)) rho = 2 * π * Dc * dC / log (L / r) := by
  have hder : HasDerivAt (fun rho ↦ Cf - dC * log (L / rho) / log (L / r)) _ rho :=
    (((((hasDerivAt_const _ L).fun_div (hasDerivAt_id' _) (by positivity)).log (by positivity)).const_mul dC).div_const (log (L / r))).const_sub Cf
  rw [hder.deriv]
  field_simp
  ring

/-- With the molar solute current N = 2π·r·w·(1 − kk)·X/Vm, the dissipation per unit length Rg·Tm·Vm·N²·ln(L/r)/(2π·Dc·X) takes a form proportional to r²·w²·ln(L/r). -/
theorem diffusive_dissipation_in_terms_of_dissolution_speed (r L Dc Vm Rg Tm X w kk : ℝ) (hr : 0 < r) (hL : 0 < L) (hDc : 0 < Dc) (hVm : 0 < Vm)
    (hRg : 0 < Rg) (hTm : 0 < Tm) (hX : 0 < X) (hw : 0 < w) (hkk : 0 < kk) :
    Rg * Tm * Vm * (2 * π * r * w * (1 - kk) * X / Vm) ^ 2 * log (L / r) / (2 * π * Dc * X) = 2 * π * Rg * Tm * (1 - kk) ^ 2 * X * r ^ 2 * w ^ 2 * log (L / r) / (Dc * Vm) := by
  field_simp

/-- The rate coefficient sig·Dc·Vm/(Rg·Tm·(1 − kk)²) equals Γ·Dc/(|m|·(1 − kk)). Here Γ = sig·Vm·Tm/H is the Gibbs–Thomson coefficient and |m| = Rg·Tm²·(1 − kk)/H is the magnitude of the liquidus slope per unit mole fraction. -/
theorem rate_coefficient_from_gibbs_thomson_and_liquidus_slope (Dc sig Vm Rg Tm H kk : ℝ) (hDc : 0 < Dc) (hsig : 0 < sig) (hVm : 0 < Vm) (hRg : 0 < Rg)
    (hTm : 0 < Tm) (hH : 0 < H) (hkk : 0 < kk) (hne : Rg * Tm * (1 - kk) ^ 2 ≠ 0)
    (hne1 : Rg * Tm ^ 2 * (1 - kk) / H * (1 - kk) ≠ 0) :
    sig * Dc * Vm / (Rg * Tm * (1 - kk) ^ 2) = sig * Vm * Tm / H * Dc / (Rg * Tm ^ 2 * (1 - kk) / H * (1 - kk)) := by
  field_simp

end SoluteDiffusionAndDissipationAroundA
